import Mathlib

/-!
# Inverse bremsstrahlung in an exponential corona: correction terms and regime crossovers

An s-polarised plane wave of angular frequency ω is absorbed by inverse bremsstrahlung in a plasma with Drude permittivity and electron density n = n_c·exp(−x/L), where n_c is the critical density. It arrives at angle θ to the x axis; the electron-ion collision rate is ν_c·n/n_c. The optical depth τ, defined by the power reflectance exp(−τ), depends on q = (ωL/c)·cos θ and g = (ν_c/ω)·cos²θ, with c the speed of light.

The following asymptotic forms are taken as given. For g ≪ 1 and g ≪ q²,
τ ≈ 8qg/3 + 2g/(3q) − g³[64q/105 + 4/(45q³) + 2/(63q⁵)].
The leading term is 8qg/3 in the ray regime (q ≫ 1, g ≪ 1) and 2g/(3q) in the wave regime (√g ≪ q ≪ 1). In the collisional ray regime (1 ≪ g ≪ q), τ ≈ 2πq.
-/

open Real

namespace InverseBremsstrahlungInAnExponentialCorona

/-- For positive q and g, the magnitude 64qg³/105 of the cubic correction to the optical depth in the ray regime, divided by the leading term 8qg/3, equals 8g²/35. -/
theorem ray_regime_relative_cubic_correction (q g : ℝ) (hq : 0 < q) (hg : 0 < g) :
    64 * q * g ^ 3 / 105 / (8 * q * g / 3) = 8 * g ^ 2 / 35 := by
  field_simp
  ring

/-- For positive q and g, the magnitude 2g³/(63q⁵) of the cubic correction to the optical depth in the wave regime, divided by the leading term 2g/(3q), equals g²/(21q⁴). -/
theorem wave_regime_relative_cubic_correction (q g : ℝ) (hq : 0 < q) (hg : 0 < g) :
    2 * g ^ 3 / (63 * q ^ 5) / (2 * g / (3 * q)) = g ^ 2 / (21 * q ^ 4) := by
  field_simp
  ring

/-- At q = 1/2, the leading terms of the optical depth in the ray regime, 8qg/3, and in the wave regime, 2g/(3q), are equal for every positive g. -/
theorem ray_and_wave_leading_terms_agree_at_q_one_half (g : ℝ) (hg : 0 < g) :
    8 * (1 / 2) * g / 3 = 2 * g / (3 * (1 / 2)) := by
  ring

/-- At g = 3π/4, the leading terms of the optical depth in the ray regime, 8qg/3, and in the collisional ray regime, 2πq, are equal for every positive q. -/
theorem ray_and_collisional_ray_leading_terms_agree_at_g_three_pi_over_four (q : ℝ) (hq : 0 < q) :
    8 * q * (3 * π / 4) / 3 = 2 * π * q := by
  ring

end InverseBremsstrahlungInAnExponentialCorona
